import Mathlib

/-!
# Magnon spin current between an injector and a detector strip

A magnetic film carries spin by magnons from an injector strip, with its edge at x = 0, to a detector strip, with its edge at x = d. The state is steady, the response linear and the temperature uniform, and all fields depend on x alone. The magnon chemical potential μ(x), an energy, is held at m0 > 0 at x = 0 and at zero at x = d. The spin current density is J = −k dμ/dx, positive towards +x, and spin loss gives dJ/dx = −γμ, with constants k, γ > 0. The magnon relaxation length is L = √(k/γ), and d is the gap between the strips. These premises lead to the profile μ(x) = m0 sinh((d − x)/L)/sinh(d/L), which the theorems use.
-/

open Real

namespace MagnonSpinCurrentBetweenAnInjector

/-- At the injector edge, x = 0, the profile μ(x) takes the value m0. -/
theorem potential_at_injector_edge (d L m0 : ℝ) (hd : 0 < d) (hL : 0 < L) (hm0 : 0 < m0) :
    m0 * sinh ((d - 0) / L) / sinh (d / L) = m0 := by
  field_simp
  ring

/-- For the profile μ(x), the spin current density −k dμ/dx at the detector edge, x = d, is k m0/(L sinh(d/L)). -/
theorem spin_current_at_detector_edge (d L k m0 : ℝ) (hd : 0 < d) (hL : 0 < L) (hk : 0 < k) (hm0 : 0 < m0) :
    (-k) * deriv (fun x ↦ m0 * sinh ((d - x) / L) / sinh (d / L)) d = k * m0 / (L * sinh (d / L)) := by
  have hder : HasDerivAt (fun x ↦ m0 * sinh ((d - x) / L) / sinh (d / L)) _ d :=
    ((((hasDerivAt_id' _).const_sub d).div_const L).sinh.const_mul m0).div_const (sinh (d / L))
  rw [hder.deriv]
  simp
  ring

/-- For the profile μ(x), the spin current density −k dμ/dx at the injector edge, x = 0, is k m0 cosh(d/L)/(L sinh(d/L)). -/
theorem spin_current_at_injector_edge (d L k m0 : ℝ) (hd : 0 < d) (hL : 0 < L) (hk : 0 < k) (hm0 : 0 < m0) :
    (-k) * deriv (fun x ↦ m0 * sinh ((d - x) / L) / sinh (d / L)) 0 = k * m0 * cosh (d / L) / (L * sinh (d / L)) := by
  have hder : HasDerivAt (fun x ↦ m0 * sinh ((d - x) / L) / sinh (d / L)) _ 0 :=
    ((((hasDerivAt_id' _).const_sub d).div_const L).sinh.const_mul m0).div_const (sinh (d / L))
  rw [hder.deriv]
  ring

end MagnonSpinCurrentBetweenAnInjector
